import Mathlib

/-!
# Ionisation rate and Bohm speed with two electron temperatures

A plasma has cold and hot Maxwellian electrons at temperatures xc and xh (volts); xb is the bulk hot fraction, xe the ionisation threshold (volts). A population at temperature T has rate coefficient K₀·exp(−xe/T), with common K₀. Ksym is the total rate coefficient divided by K₀, fsym its hot share. Dsym = xe(1/xc−1/xh), and bsym = 1/(1+exp(Dsym)) is the takeover fraction, the hot fraction at which both populations contribute equally.

Both populations obey Boltzmann relations. At the sheath edge, a potential drop ph below the bulk, hsym is the electron density relative to the bulk, edge the hot fraction, and TBsym the weighted harmonic mean temperature setting the Bohm speed u_B ∝ √TBsym. With dsym = 1−xc/xh and ions falling from rest through ph, ln u_B is (ln xc)/2 + xb·dsym·exp(dsym/2)/2, to first order in xb and up to a constant. The sensitivity of Y to x is x·∂(ln Y)/∂x.
-/

open Real

namespace IonisationRateAndBohmSpeedWith

/-- The takeover fraction bsym equals exp(−Dsym) multiplied by the factor 1 − bsym. -/
theorem takeover_fraction_eq_complement_mul_exp (xc xh xe Dsym bsym : ℝ) (hxc : 0 < xc) (hxh : 0 < xh) (hxe : 0 < xe)
    (eDsym : Dsym = xe * (1 / xc - 1 / xh)) (ebsym : bsym = 1 / (1 + exp Dsym)) :
    bsym = (1 - bsym) * exp (-Dsym) := by
  subst ebsym eDsym
  simp only [Real.exp_add, Real.exp_sub, Real.exp_neg]
  field_simp
  ring

/-- Minus the relative electron density hsym, divided by its derivative with respect to the potential drop ph, equals TBsym, the harmonic mean of the cold and hot temperatures with weights 1 − edge and edge. -/
theorem bohm_temperature_eq_neg_inverse_log_slope_of_density (xc xh ph xb hsym edge TBsym : ℝ) (hxc : 0 < xc) (hxh : 0 < xh) (hph : 0 < ph)
    (hxb : 0 < xb) (hne : hsym ≠ 0) (hne1 : (1 - edge) / xc + edge / xh ≠ 0)
    (hne2 : deriv (fun ph ↦ (1 - xb) * exp ((-ph) / xc) + xb * exp ((-ph) / xh)) ph ≠ 0)
    (ehsym : hsym = (1 - xb) * exp ((-ph) / xc) + xb * exp ((-ph) / xh))
    (eedge : edge = xb * exp ((-ph) / xh) / hsym)
    (eTBsym : TBsym = 1 / ((1 - edge) / xc + edge / xh)) :
    (-hsym) / deriv (fun ph ↦ (1 - xb) * exp ((-ph) / xc) + xb * exp ((-ph) / xh)) ph = TBsym := by
  subst eTBsym eedge ehsym
  have hder : HasDerivAt (fun ph ↦ (1 - xb) * exp ((-ph) / xc) + xb * exp ((-ph) / xh)) _ ph :=
    (((hasDerivAt_id' _).fun_neg.div_const xc).exp.const_mul (1 - xb)).fun_add (((hasDerivAt_id' _).fun_neg.div_const xh).exp.const_mul xb)
  rw [hder.deriv]
  grind

/-- At fixed temperatures and threshold, the sensitivity of the ionisation rate coefficient to the bulk hot fraction xb is (fsym − xb)/(1 − xb). -/
theorem rate_coefficient_sensitivity_to_hot_fraction (xc xh xe xb Ksym fsym : ℝ) (hxc : 0 < xc) (hxh : 0 < xh) (hxe : 0 < xe) (hxb : 0 < xb)
    (hne : Ksym ≠ 0) (hne1 : 1 - xb ≠ 0)
    (eKsym : Ksym = (1 - xb) * exp ((-xe) / xc) + xb * exp ((-xe) / xh))
    (efsym : fsym = xb * exp ((-xe) / xh) / Ksym) :
    xb * deriv (fun xb ↦ log ((1 - xb) * exp ((-xe) / xc) + xb * exp ((-xe) / xh))) xb = (fsym - xb) / (1 - xb) := by
  subst efsym eKsym
  have hder : HasDerivAt (fun xb ↦ log ((1 - xb) * exp ((-xe) / xc) + xb * exp ((-xe) / xh))) _ xb :=
    ((((hasDerivAt_id' _).const_sub 1).mul_const (exp ((-xe) / xc))).fun_add ((hasDerivAt_id' _).mul_const (exp ((-xe) / xh)))).log (by positivity)
  rw [hder.deriv]
  grind

/-- The sensitivity of the ionisation rate coefficient to the cold temperature xc is the cold share 1 − fsym times xe/xc. -/
theorem rate_coefficient_sensitivity_to_cold_temperature (xc xh xe xb Ksym fsym : ℝ) (hxc : 0 < xc) (hxh : 0 < xh) (hxe : 0 < xe) (hxb : 0 < xb)
    (hne : Ksym ≠ 0) (eKsym : Ksym = (1 - xb) * exp ((-xe) / xc) + xb * exp ((-xe) / xh))
    (efsym : fsym = xb * exp ((-xe) / xh) / Ksym) :
    xc * deriv (fun xc ↦ log ((1 - xb) * exp ((-xe) / xc) + xb * exp ((-xe) / xh))) xc = (1 - fsym) * xe / xc := by
  subst efsym eKsym
  have hder : HasDerivAt (fun xc ↦ log ((1 - xb) * exp ((-xe) / xc) + xb * exp ((-xe) / xh))) _ xc :=
    ((((hasDerivAt_const _ (-xe)).fun_div (hasDerivAt_id' _) (by positivity)).exp.const_mul (1 - xb)).add_const (xb * exp ((-xe) / xh))).log (by positivity)
  rw [hder.deriv]
  grind

/-- With ln u_B taken to first order in the hot fraction, the sensitivity of the Bohm speed to the cold temperature xc is 1/2 − xb(1 − dsym)(1 + dsym/2)·exp(dsym/2)/2. -/
theorem first_order_bohm_speed_sensitivity_to_cold_temperature (xc xh xb dsym : ℝ) (hxc : 0 < xc) (hxh : 0 < xh) (hxb : 0 < xb)
    (edsym : dsym = 1 - xc / xh) :
    xc * deriv (fun xc ↦ log xc / 2 + xb * (1 - xc / xh) * exp ((1 - xc / xh) / 2) / 2) xc = 1 / 2 - xb * (1 - dsym) * (1 + dsym / 2) * exp (dsym / 2) / 2 := by
  subst edsym
  have hder : HasDerivAt (fun xc ↦ log xc / 2 + xb * (1 - xc / xh) * exp ((1 - xc / xh) / 2) / 2) _ xc :=
    (((hasDerivAt_id' _).log (by positivity)).div_const 2).fun_add ((((((hasDerivAt_id' _).div_const xh).const_sub 1).const_mul xb).fun_mul ((((hasDerivAt_id' _).div_const xh).const_sub 1).div_const 2).exp).div_const 2)
  rw [hder.deriv]
  field_simp
  ring

/-- The sensitivity of the ionisation rate coefficient to the hot temperature xh is the hot share fsym times xe/xh. -/
theorem rate_coefficient_sensitivity_to_hot_temperature (xc xh xe xb Ksym fsym : ℝ) (hxc : 0 < xc) (hxh : 0 < xh) (hxe : 0 < xe) (hxb : 0 < xb)
    (hne : Ksym ≠ 0) (eKsym : Ksym = (1 - xb) * exp ((-xe) / xc) + xb * exp ((-xe) / xh))
    (efsym : fsym = xb * exp ((-xe) / xh) / Ksym) :
    xh * deriv (fun xh ↦ log ((1 - xb) * exp ((-xe) / xc) + xb * exp ((-xe) / xh))) xh = fsym * xe / xh := by
  subst efsym eKsym
  have hder : HasDerivAt (fun xh ↦ log ((1 - xb) * exp ((-xe) / xc) + xb * exp ((-xe) / xh))) _ xh :=
    ((((hasDerivAt_const _ (-xe)).fun_div (hasDerivAt_id' _) (by positivity)).exp.const_mul xb).const_add ((1 - xb) * exp ((-xe) / xc))).log (by positivity)
  rw [hder.deriv]
  field_simp
  ring

/-- With ln u_B taken to first order in the hot fraction, the sensitivity of the Bohm speed to the hot temperature xh is xb(1 − dsym)(1 + dsym/2)·exp(dsym/2)/2. -/
theorem first_order_bohm_speed_sensitivity_to_hot_temperature (xc xh xb dsym : ℝ) (hxc : 0 < xc) (hxh : 0 < xh) (hxb : 0 < xb)
    (edsym : dsym = 1 - xc / xh) :
    xh * deriv (fun xh ↦ log xc / 2 + xb * (1 - xc / xh) * exp ((1 - xc / xh) / 2) / 2) xh = xb * (1 - dsym) * (1 + dsym / 2) * exp (dsym / 2) / 2 := by
  subst edsym
  have hder : HasDerivAt (fun xh ↦ log xc / 2 + xb * (1 - xc / xh) * exp ((1 - xc / xh) / 2) / 2) _ xh :=
    ((((((hasDerivAt_const _ xc).fun_div (hasDerivAt_id' _) (by positivity)).const_sub 1).const_mul xb).fun_mul ((((hasDerivAt_const _ xc).fun_div (hasDerivAt_id' _) (by positivity)).const_sub 1).div_const 2).exp).div_const 2).const_add (log xc / 2)
  rw [hder.deriv]
  field_simp
  ring

/-- The sensitivity of the takeover fraction to the ionisation threshold xe is −(1 − bsym)·Dsym. -/
theorem takeover_fraction_sensitivity_to_threshold (xc xh xe Dsym bsym : ℝ) (hxc : 0 < xc) (hxh : 0 < xh) (hxe : 0 < xe)
    (eDsym : Dsym = xe * (1 / xc - 1 / xh)) (ebsym : bsym = 1 / (1 + exp Dsym)) :
    xe * deriv (fun xe ↦ log (1 / (1 + exp (xe * (1 / xc - 1 / xh))))) xe = (-(1 - bsym)) * Dsym := by
  subst ebsym eDsym
  have hder : HasDerivAt (fun xe ↦ log (1 / (1 + exp (xe * (1 / xc - 1 / xh))))) _ xe :=
    ((hasDerivAt_const _ 1).fun_div (((hasDerivAt_id' _).mul_const (1 / xc - 1 / xh)).exp.const_add 1) (by positivity)).log (by positivity)
  rw [hder.deriv]
  field_simp
  ring

/-- The sensitivity of the ionisation rate coefficient to the threshold xe is −(1 − fsym)·xe/xc − fsym·xe/xh. -/
theorem rate_coefficient_sensitivity_to_threshold (xc xh xe xb Ksym fsym : ℝ) (hxc : 0 < xc) (hxh : 0 < xh) (hxe : 0 < xe) (hxb : 0 < xb)
    (hne : Ksym ≠ 0) (eKsym : Ksym = (1 - xb) * exp ((-xe) / xc) + xb * exp ((-xe) / xh))
    (efsym : fsym = xb * exp ((-xe) / xh) / Ksym) :
    xe * deriv (fun xe ↦ log ((1 - xb) * exp ((-xe) / xc) + xb * exp ((-xe) / xh))) xe = (-(1 - fsym)) * xe / xc - fsym * xe / xh := by
  subst efsym eKsym
  have hder : HasDerivAt (fun xe ↦ log ((1 - xb) * exp ((-xe) / xc) + xb * exp ((-xe) / xh))) _ xe :=
    ((((hasDerivAt_id' _).fun_neg.div_const xc).exp.const_mul (1 - xb)).fun_add (((hasDerivAt_id' _).fun_neg.div_const xh).exp.const_mul xb)).log (by positivity)
  rw [hder.deriv]
  grind

end IonisationRateAndBohmSpeedWith
